import Mathlib

/-!
# Electron density and donor freeze-out in a compensated semiconductor

A homogeneous, neutral n-type semiconductor in thermal equilibrium has one donor level and fewer acceptors than donors. Every acceptor is singly negative, holes are neglected, and the conduction band is nondegenerate. The electron density n then obeys n(n + a)/(d − n) = K. Here a is the acceptor density and d is the donor density minus the acceptor density, so a + d is the donor density. The quantity K depends on temperature, but not on n, a or d. Sn stands for the sum 1 + n/(n + a) + n/(d − n), and ns is the particular electron density √(a(a + d)) − a.
-/

open Real

namespace ElectronDensityAndDonorFreezeOut

/-- The derivative of ln[n(n + a)/(d − n)] with respect to ln n, written as n times the derivative with respect to the electron density n, equals 1 + n/(n + a) + n/(d − n). -/
theorem log_derivative_of_donor_equilibrium_expression (a d n Sn : ℝ) (ha : 0 < a) (hd : 0 < d) (hn : 0 < n) (hne : d - n ≠ 0)
    (eSn : Sn = 1 + n / (n + a) + n / (d - n)) :
    n * deriv (fun n ↦ log (n * (n + a) / (d - n))) n = Sn := by
  subst eSn
  have hder : HasDerivAt (fun n ↦ log (n * (n + a) / (d - n))) _ n :=
    (((hasDerivAt_id' _).fun_mul ((hasDerivAt_id' _).add_const a)).fun_div ((hasDerivAt_id' _).const_sub d) hne).log (by positivity)
  rw [hder.deriv]
  field_simp
  ring

/-- At the electron density ns = √(a(a + d)) − a, the sum 1 + ns/(ns + a) + ns/(d − ns) equals 2. -/
theorem log_derivative_sum_eq_two_at_ns (a d ns : ℝ) (ha : 0 < a) (hd : 0 < d) (hne : ns + a ≠ 0) (hne1 : d - ns ≠ 0)
    (ens : ns = √(a * (a + d)) - a) :
    1 + ns / (ns + a) + ns / (d - ns) = 2 := by
  subst ens
  grind

end ElectronDensityAndDonorFreezeOut
